import Mathlib

/-!
# Bain path from bcc to fcc molybdenum and the fcc end-member energy

A tetragonal cell of Mo is taken at fixed volume from bcc (c/a = 1) to fcc (c/a = √2). In the elastic energy, d is a small change of ln(c/a), and c1 and c2 are the elastic constants C₁₁ and C₁₂ of the cubic crystal.

Along the path, u = ln(c/a)/ln √2. The energy per atom E, counted from bcc, reaches ΔE > 0 at fcc. With κ = d²E/du² at bcc and x = 12ΔE/κ, the model is the quartic f = E/κ = u²/2 − (3 − x)u³/3 + (2 − x)u⁴/4, stationary at u = 0, 1 and 1/(2 − x). The simpler model E/ΔE = 3u² − 2u³ is called cubic.

In an fcc regular solution, y is the atomic fraction of Mo, g1 and g2 are the end-member energies of the host and Mo, w is the interaction parameter, and h is the lowering of g2, all energies per atom.
-/

open Real

namespace BainPathFromBccToFcc

/-- For the strains 2d/3, −d/3, −d/3 along the cubic axes, the elastic energy per volume is 2C′d²/3, with C′ = (C₁₁ − C₁₂)/2. -/
theorem elastic_energy_density_of_bain_strain (d c1 c2 : ℝ) (hd : 0 < d) (hc1 : 0 < c1) (hc2 : 0 < c2) :
    c1 / 2 * ((2 * d / 3) ^ 2 + 2 * (d / 3) ^ 2) + c2 * ((d / 3) ^ 2 - 2 * (2 * d / 3) * (d / 3)) = 2 * ((c1 - c2) / 2) * d ^ 2 / 3 := by
  ring

/-- At u = 1, the fcc end of the path, the quartic energy in units of κ is x/12. -/
theorem quartic_energy_at_fcc (x : ℝ) (hx : 0 < x) :
    1 ^ 2 / 2 - (3 - x) * 1 ^ 3 / 3 + (2 - x) * 1 ^ 4 / 4 = x / 12 := by
  ring

/-- At x = 2 the quartic energy, divided by ΔE, equals the cubic 3u² − 2u³. -/
theorem quartic_reduces_to_cubic_at_x_eq_two (u cubic : ℝ) (hu : 0 < u) (ecubic : cubic = 3 * u ^ 2 - 2 * u ^ 3) :
    12 * (u ^ 2 / 2 - (3 - 2) * u ^ 3 / 3 + (2 - 2) * u ^ 4 / 4) / 2 = cubic := by
  subst ecubic
  ring

/-- The quartic energy at u = 1/(2 − x) minus the energy of fcc is (1 − x)³(3 − x)/(12(2 − x)³) in units of κ. -/
theorem energy_at_third_stationary_point_relative_to_fcc (x : ℝ) (hx : 0 < x) (hne : 2 - x ≠ 0) (hne1 : 12 * (2 - x) ^ 3 ≠ 0) :
    (1 / (2 - x)) ^ 2 / 2 - (3 - x) * (1 / (2 - x)) ^ 3 / 3 + (2 - x) * (1 / (2 - x)) ^ 4 / 4 - x / 12 = (1 - x) ^ 3 * (3 - x) / (12 * (2 - x) ^ 3) := by
  field_simp
  ring

/-- Divided by ΔE, the quartic energy at u is 4u³ − 3u⁴ + 6u²(1 − u)²/x. -/
theorem quartic_energy_as_fraction_of_fcc_bcc_difference (u x f : ℝ) (hu : 0 < u) (hx : 0 < x)
    (ef : f = u ^ 2 / 2 - (3 - x) * u ^ 3 / 3 + (2 - x) * u ^ 4 / 4) :
    12 * f / x = 4 * u ^ 3 - 3 * u ^ 4 + 6 * u ^ 2 * (1 - u) ^ 2 / x := by
  subst ef
  field_simp
  ring

/-- Lowering the Mo end-member energy by h and raising the interaction parameter by h changes the sum of the end-member and interaction terms by −hy² per atom. -/
theorem solution_energy_change_from_lowered_end_member (y g1 g2 w h : ℝ) (hy : 0 < y) (hg1 : 0 < g1) (hg2 : 0 < g2) (hw : 0 < w) (hh : 0 < h) :
    (1 - y) * g1 + y * (g2 - h) + (w + h) * y * (1 - y) - ((1 - y) * g1 + y * g2 + w * y * (1 - y)) = (-h) * y ^ 2 := by
  ring

end BainPathFromBccToFcc
